import Mathlib

/-!
# Early and plateau haze of a randomly deposited surface in collector angles

An initially flat surface grows at mean rate G (height per time) by independent, random deposition events, each adding the volume V. Height modes of lateral wavevector magnitude q decay at the rate Bq⁴. Light of vacuum wavelength L arrives from vacuum or gas along the surface normal, and only the upper surface reflects. A collector accepts all azimuths between two polar angles with sines m1 (inner) and m2 (outer), so its band runs from q₁ = 2π·m1/L to q₂ = 2π·m2/L. For small slopes, scattering angles and optical phases, the ratio of haze to specular reflection is (4π/L)² times the height variance in this band. The variance is taken from two limiting laws: V·G·t·(q₂² − q₁²)/(4π) at early times t, and V·G·(1/q₁² − 1/q₂²)/(8πB) on the late plateau.
-/

open Real

namespace EarlyAndPlateauHazeOfA

/-- With the early-time variance law, the ratio of haze to specular reflection equals 2(2π)³·V·G·t·(m2² − m1²)/L⁴. -/
theorem early_haze_ratio_in_collector_angles (t V G L m1 m2 : ℝ) (ht : 0 < t) (hV : 0 < V) (hG : 0 < G) (hL : 0 < L) (hm1 : 0 < m1)
    (hm2 : 0 < m2) :
    (4 * π / L) ^ 2 * V * G * t * ((2 * π * m2 / L) ^ 2 - (2 * π * m1 / L) ^ 2) / (4 * π) = 2 * (2 * π) ^ 3 * V * G * t * (m2 ^ 2 - m1 ^ 2) / L ^ 4 := by
  field_simp
  ring

/-- With the plateau variance law, the ratio of haze to specular reflection equals V·G/(2πB)·(1/m1² − 1/m2²). The wavelength cancels at fixed collector angles. -/
theorem plateau_haze_ratio_in_collector_angles (V G B L m1 m2 : ℝ) (hV : 0 < V) (hG : 0 < G) (hB : 0 < B) (hL : 0 < L) (hm1 : 0 < m1)
    (hm2 : 0 < m2) :
    (4 * π / L) ^ 2 * V * G * (1 / (2 * π * m1 / L) ^ 2 - 1 / (2 * π * m2 / L) ^ 2) / (8 * π * B) = V * G / (2 * π * B) * (1 / m1 ^ 2 - 1 / m2 ^ 2) := by
  field_simp
  ring

end EarlyAndPlateauHazeOfA
